import Mathlib

/-!
# The expansion factor of a coherent zinc-blende film in the Keating model

A cubic zinc-blende film grows along [001] on a substrate with lattice constant a_s. Its in-plane lattice constants equal a_s, and its top surface is free. Stress-free, the film would be cubic with lattice constant a_f and bond length d. With bond vectors rᵢ, the Keating energy per pair of atoms is 3/(8d²) · [fa · Σᵢ (rᵢ² − d²)² + 2 · fb · Σᵢ﹤ⱼ (rᵢ·rⱼ + d²/3)²]. Here fa > 0 is the bond-length constant and fb > 0 the bond-angle constant. The ratio of elastic constants is then C₁₂/C₁₁ = (fa − fb)/(fa + 3fb). The expansion factor 1 + 2C₁₂/C₁₁ is the ratio of c² − a_s² to a_f² − a_s², where c is the film's lattice constant along [001] and a_f ≠ a_s.
-/

open Real

namespace TheExpansionFactorOfACoherent

/-- The expansion factor 1 + 2C₁₂/C₁₁, with the elastic ratio written in the bond constants, equals (3fa + fb)/(fa + 3fb). -/
theorem expansion_factor_in_terms_of_bond_constants (fa fb : ℝ) (hfa : 0 < fa) (hfb : 0 < fb) :
    1 + 2 * (fa - fb) / (fa + 3 * fb) = (3 * fa + fb) / (fa + 3 * fb) := by
  field_simp
  ring

/-- The derivative of the expansion factor (3fa + fb)/(fa + 3fb) with respect to the bond-angle constant fb, at fixed bond-length constant fa, is −8fa/(fa + 3fb)². -/
theorem deriv_expansion_factor_wrt_bond_angle_constant (fa fb : ℝ) (hfa : 0 < fa) (hfb : 0 < fb) :
    deriv (fun fb ↦ (3 * fa + fb) / (fa + 3 * fb)) fb = (-8) * fa / (fa + 3 * fb) ^ 2 := by
  have hder : HasDerivAt (fun fb ↦ (3 * fa + fb) / (fa + 3 * fb)) _ fb :=
    ((hasDerivAt_id' _).const_add (3 * fa)).fun_div (((hasDerivAt_id' _).const_mul 3).const_add fa) (by positivity)
  rw [hder.deriv]
  ring

end TheExpansionFactorOfACoherent
